import Mathlib

/-!
# Peak depth of a Gaussian ion damage profile from three dpa values

Ions damage a uniform target. In the linear Norgett–Robinson–Torrens model, the displacements per atom (dpa) d(x) at depth x are proportional to the deposited damage energy, whose profile is taken to be a Gaussian cut off at the surface. The symbols y1, y2, y3 are the natural logarithms of the dpa values at depths x₂ − h, x₂, x₂ + h, and u = (x − x₂)/h is the reduced depth. Then ln d is the parabola y2 + b·u − c·u²/2, with b = (y3 − y1)/2 and c = 2·y2 − y1 − y3. For c > 0 the profile peaks at depth x₂ + h·q, where q = b/c = (y3 − y1)/(2·(2·y2 − y1 − y3)) is the reduced peak position. The statements carry the hypothesis that y1, y2, y3 are positive; the derivatives also assume c ≠ 0.
-/

open Real

namespace PeakDepthOfAGaussianIon

/-- The derivative of the reduced peak position q with respect to y1, at fixed y2 and y3, is (q − 1/2)/c. -/
theorem reduced_peak_position_deriv_first_log_dpa (y1 y3 y2 : ℝ) (hy1 : 0 < y1) (hy3 : 0 < y3) (hy2 : 0 < y2)
    (hne : 2 * (2 * y2 - y1 - y3) ≠ 0) (hne1 : 2 * y2 - y1 - y3 ≠ 0) :
    deriv (fun y1 ↦ (y3 - y1) / (2 * (2 * y2 - y1 - y3))) y1 = ((y3 - y1) / (2 * (2 * y2 - y1 - y3)) - 1 / 2) / (2 * y2 - y1 - y3) := by
  have hder : HasDerivAt (fun y1 ↦ (y3 - y1) / (2 * (2 * y2 - y1 - y3))) _ y1 :=
    ((hasDerivAt_id' _).const_sub y3).fun_div ((((hasDerivAt_id' _).const_sub (2 * y2)).sub_const y3).const_mul 2) hne
  rw [hder.deriv]
  field_simp
  ring

/-- The derivative of the reduced peak position q with respect to y2, at fixed y1 and y3, is −2q/c. -/
theorem reduced_peak_position_deriv_middle_log_dpa (y1 y3 y2 : ℝ) (hy1 : 0 < y1) (hy3 : 0 < y3) (hy2 : 0 < y2)
    (hne : 2 * (2 * y2 - y1 - y3) ≠ 0) (hne1 : 2 * y2 - y1 - y3 ≠ 0) :
    deriv (fun y2 ↦ (y3 - y1) / (2 * (2 * y2 - y1 - y3))) y2 = (-2) * ((y3 - y1) / (2 * (2 * y2 - y1 - y3))) / (2 * y2 - y1 - y3) := by
  have hder : HasDerivAt (fun y2 ↦ (y3 - y1) / (2 * (2 * y2 - y1 - y3))) _ y2 :=
    (hasDerivAt_const _ (y3 - y1)).fun_div (((((hasDerivAt_id' _).const_mul 2).sub_const y1).sub_const y3).const_mul 2) hne
  rw [hder.deriv]
  field_simp
  ring

/-- The derivative of the reduced peak position q with respect to y3, at fixed y1 and y2, is (q + 1/2)/c. -/
theorem reduced_peak_position_deriv_third_log_dpa (y1 y3 y2 : ℝ) (hy1 : 0 < y1) (hy3 : 0 < y3) (hy2 : 0 < y2)
    (hne : 2 * (2 * y2 - y1 - y3) ≠ 0) (hne1 : 2 * y2 - y1 - y3 ≠ 0) :
    deriv (fun y3 ↦ (y3 - y1) / (2 * (2 * y2 - y1 - y3))) y3 = ((y3 - y1) / (2 * (2 * y2 - y1 - y3)) + 1 / 2) / (2 * y2 - y1 - y3) := by
  have hder : HasDerivAt (fun y3 ↦ (y3 - y1) / (2 * (2 * y2 - y1 - y3))) _ y3 :=
    ((hasDerivAt_id' _).sub_const y1).fun_div (((hasDerivAt_id' _).const_sub (2 * y2 - y1)).const_mul 2) hne
  rw [hder.deriv]
  field_simp
  ring

/-- The parabola y2 + b·u − c·u²/2 for the logarithm of the dpa equals its Lagrange form, in which y1, y2 and y3 have the coefficients u(u − 1)/2, 1 − u² and u(u + 1)/2. -/
theorem log_dpa_parabola_eq_lagrange_form (u y1 y3 y2 : ℝ) (hy1 : 0 < y1) (hy3 : 0 < y3) (hy2 : 0 < y2) :
    y2 + (y3 - y1) * u / 2 - (2 * y2 - y1 - y3) * u ^ 2 / 2 = y1 * u * (u - 1) / 2 + y2 * (1 - u ^ 2) + y3 * u * (u + 1) / 2 := by
  ring

end PeakDepthOfAGaussianIon
